import Mathlib

/-!
# Gate breakdown spots with and without drain bias: area fraction and counting error

Breakdown spots form in the gate dielectric of n-channel transistors under constant stress, independently and at a local rate proportional to exp(g u), where u is the local gate overdrive. The channel is gradual and follows the square law. Drain bias lowers u towards the drain; the effective area fraction is the spot rate under drain bias divided by the rate at zero drain bias. The symbol a stands for g u₀, with u₀ the overdrive at the source.

Two equally large sets of transistors are stressed for equal times at the same gate voltage. m1 is the number of spots counted at zero drain bias, m2 the number under drain bias. The counts are Poisson distributed, with relative variances 1/m1 and 1/m2. Errors are propagated linearly, with the threshold voltage held fixed.
-/

open Real

namespace GateBreakdownSpotsWithAndWithout

/-- When the ratio of drain overdrive to source overdrive is set to zero, the closed form for the effective area fraction reduces to 2(a − 1 + exp(−a))/a². -/
theorem area_fraction_at_zero_drain_overdrive (a : ℝ) (ha : 0 < a) (hne : a ^ 2 * (1 - 0 ^ 2) ≠ 0) :
    2 * (a - 1 - (0 * a - 1) * exp ((-a) * (1 - 0))) / (a ^ 2 * (1 - 0 ^ 2)) = 2 * (a - 1 + exp (-a)) / a ^ 2 := by
  ring

/-- If the relative errors of m1 and m2 enter the logarithm of an estimated spot rate with weights 1 − m2/(m1 + m2) and m2/(m1 + m2), the counting variance of that logarithm is 1/(m1 + m2). -/
theorem log_rate_variance_at_count_share_weight (m1 m2 : ℝ) (hm1 : 0 < m1) (hm2 : 0 < m2) :
    (1 - m2 / (m1 + m2)) ^ 2 / m1 + (m2 / (m1 + m2)) ^ 2 / m2 = 1 / (m1 + m2) := by
  field_simp
  ring

end GateBreakdownSpotsWithAndWithout
